import Mathlib

/-!
# Degeneracy and occupancy of an impurity level from auxiliary-particle threshold exponents

A Co adatom on Cu(111) is modelled as an Ns-fold degenerate level with infinite repulsion and total occupancy ns, coupled to a flat band at zero temperature. Its ground state is assumed to be a Fermi liquid with Friedel phase shift δ = π·ns/Ns. Near threshold, the auxiliary boson and fermion spectra behave as ω^(−α). The Nozières–De Dominicis theorem is taken as given: α = 1 − Σ(m − δ/π)², summed over the Ns channels, where m counts the electrons added to a channel. For the boson every m is 0; for the fermion one m is 1 and the others are 0. The symbols ab and af denote the boson and fermion exponents α. With u = 1 − ab and s = u + af, the inversion formulas are 2u/s for the occupancy and 4u/s² for the degeneracy. Ns is treated as a real number.
-/

open Real

namespace DegeneracyAndOccupancyOfAnImpurity

/-- With each of the Ns channels contributing (ns/Ns)², the boson threshold exponent equals 1 − ns²/Ns. -/
theorem boson_threshold_exponent (Ns ns : ℝ) (hNs : 0 < Ns) (hns : 0 < ns) :
    1 - Ns * (ns / Ns) ^ 2 = 1 - ns ^ 2 / Ns := by
  field_simp

/-- With one channel contributing (1 − ns/Ns)² and each of the other Ns − 1 contributing (ns/Ns)², the fermion threshold exponent equals (2·ns − ns²)/Ns. -/
theorem fermion_threshold_exponent (Ns ns : ℝ) (hNs : 0 < Ns) (hns : 0 < ns) :
    1 - ((1 - ns / Ns) ^ 2 + (Ns - 1) * (ns / Ns) ^ 2) = (2 * ns - ns ^ 2) / Ns := by
  field_simp
  ring

/-- Evaluated at the model exponents ab = 1 − ns²/Ns and af = (2·ns − ns²)/Ns, the formula 2u/s returns the occupancy ns. -/
theorem occupancy_from_exponents (Ns ns : ℝ) (hNs : 0 < Ns) (hns : 0 < ns)
    (hne : 1 - (1 - ns ^ 2 / Ns) + (2 * ns - ns ^ 2) / Ns ≠ 0) :
    2 * (1 - (1 - ns ^ 2 / Ns)) / (1 - (1 - ns ^ 2 / Ns) + (2 * ns - ns ^ 2) / Ns) = ns := by
  grind

/-- Evaluated at the model exponents, the formula 4u/s² returns the degeneracy Ns. -/
theorem degeneracy_from_exponents (Ns ns : ℝ) (hNs : 0 < Ns) (hns : 0 < ns)
    (hne : (1 - (1 - ns ^ 2 / Ns) + (2 * ns - ns ^ 2) / Ns) ^ 2 ≠ 0) :
    4 * (1 - (1 - ns ^ 2 / Ns)) / (1 - (1 - ns ^ 2 / Ns) + (2 * ns - ns ^ 2) / Ns) ^ 2 = Ns := by
  grind

/-- At the model exponents, the derivative of the inferred occupancy 2u/s with respect to af, at fixed boson exponent, is −Ns/2. -/
theorem occupancy_derivative_wrt_fermion_exponent (Ns ns : ℝ) (hNs : 0 < Ns) (hns : 0 < ns)
    (hne : 1 - (1 - ns ^ 2 / Ns) + (2 * ns - ns ^ 2) / Ns ≠ 0) :
    deriv (fun af ↦ 2 * (1 - (1 - ns ^ 2 / Ns)) / (1 - (1 - ns ^ 2 / Ns) + af)) ((2 * ns - ns ^ 2) / Ns) = (-Ns) / 2 := by
  have hder : HasDerivAt (fun af ↦ 2 * (1 - (1 - ns ^ 2 / Ns)) / (1 - (1 - ns ^ 2 / Ns) + af)) _ ((2 * ns - ns ^ 2) / Ns) :=
    (hasDerivAt_const _ (2 * (1 - (1 - ns ^ 2 / Ns)))).fun_div ((hasDerivAt_id' _).const_add (1 - (1 - ns ^ 2 / Ns))) (by positivity)
  rw [hder.deriv]
  grind

/-- At the model exponents, the derivative of the inferred degeneracy 4u/s² with respect to af, at fixed boson exponent, is −Ns²/ns. -/
theorem degeneracy_derivative_wrt_fermion_exponent (Ns ns : ℝ) (hNs : 0 < Ns) (hns : 0 < ns)
    (hne : (1 - (1 - ns ^ 2 / Ns) + (2 * ns - ns ^ 2) / Ns) ^ 2 ≠ 0) :
    deriv (fun af ↦ 4 * (1 - (1 - ns ^ 2 / Ns)) / (1 - (1 - ns ^ 2 / Ns) + af) ^ 2) ((2 * ns - ns ^ 2) / Ns) = (-Ns ^ 2) / ns := by
  have hder : HasDerivAt (fun af ↦ 4 * (1 - (1 - ns ^ 2 / Ns)) / (1 - (1 - ns ^ 2 / Ns) + af) ^ 2) _ ((2 * ns - ns ^ 2) / Ns) :=
    (hasDerivAt_const _ (4 * (1 - (1 - ns ^ 2 / Ns)))).fun_div (((hasDerivAt_id' _).const_add (1 - (1 - ns ^ 2 / Ns))).fun_pow 2) (by positivity)
  rw [hder.deriv]
  grind

/-- For positive exponents with u and s nonzero, the derivative of the inferred phase shift π·(2u/s)/(4u/s²) with respect to af, at fixed ab, is π/2. -/
theorem phase_shift_derivative_wrt_fermion_exponent (ab af : ℝ) (hab : 0 < ab) (haf : 0 < af) (hne : 4 * (1 - ab) / (1 - ab + af) ^ 2 ≠ 0)
    (hne1 : 1 - ab + af ≠ 0) (hne2 : (1 - ab + af) ^ 2 ≠ 0) :
    deriv (fun af ↦ π * (2 * (1 - ab) / (1 - ab + af)) / (4 * (1 - ab) / (1 - ab + af) ^ 2)) af = π / 2 := by
  have hder : HasDerivAt (fun af ↦ π * (2 * (1 - ab) / (1 - ab + af)) / (4 * (1 - ab) / (1 - ab + af) ^ 2)) _ af :=
    (((hasDerivAt_const _ (2 * (1 - ab))).fun_div ((hasDerivAt_id' _).const_add (1 - ab)) hne1).const_mul π).fun_div ((hasDerivAt_const _ (4 * (1 - ab))).fun_div (((hasDerivAt_id' _).const_add (1 - ab)).fun_pow 2) hne2) hne
  rw [hder.deriv]
  grind

end DegeneracyAndOccupancyOfAnImpurity
